import Mathlib

/-!
# Kohn–Sham orbitals: rotation of occupied orbitals and relaxation after electron removal

In spin-restricted Kohn–Sham theory, two orthonormal orbitals φ₁, φ₂ hold fixed occupations f1, f2. The real numbers h11, h22 and h12 are the diagonal and off-diagonal elements of the Kohn–Sham operator h between the unrotated orbitals. A rotation by the angle th gives φ₁ cos th + φ₂ sin th and φ₂ cos th − φ₁ sin th, with h held fixed.

Next, p electrons are removed from one occupied orbital of a stationary closed shell. A single real parameter κ describes relaxation by rotating occupied into empty orbitals. To leading order this changes the energy by p·g·κ + A·κ²/2. Here g is the mixed second derivative of the energy with respect to p and κ, and A is its second derivative with respect to κ. The quantities f1, f2, p, g and A are taken positive.
-/

open Real

namespace KohnShamOrbitalsRotationOfOccupied

/-- For the two rotated orbitals, the occupation-weighted sum of the expectation values of h has derivative 2(f1 − f2)·h12 with respect to th at th = 0. -/
theorem rotation_slope_of_occupation_weighted_orbital_energies (h11 h12 h22 f1 f2 : ℝ) (hf1 : 0 < f1) (hf2 : 0 < f2) :
    deriv (fun th ↦ f1 * ((cos th) ^ 2 * h11 + 2 * sin th * cos th * h12 + (sin th) ^ 2 * h22) + f2 * ((sin th) ^ 2 * h11 - 2 * sin th * cos th * h12 + (cos th) ^ 2 * h22)) 0 = 2 * (f1 - f2) * h12 := by
  have hder : HasDerivAt (fun th ↦ f1 * ((cos th) ^ 2 * h11 + 2 * sin th * cos th * h12 + (sin th) ^ 2 * h22) + f2 * ((sin th) ^ 2 * h11 - 2 * sin th * cos th * h12 + (cos th) ^ 2 * h22)) _ 0 :=
    ((((((hasDerivAt_id' _).cos.fun_pow 2).mul_const h11).fun_add ((((hasDerivAt_id' _).sin.const_mul 2).fun_mul (hasDerivAt_id' _).cos).mul_const h12)).fun_add (((hasDerivAt_id' _).sin.fun_pow 2).mul_const h22)).const_mul f1).fun_add ((((((hasDerivAt_id' _).sin.fun_pow 2).mul_const h11).fun_sub ((((hasDerivAt_id' _).sin.const_mul 2).fun_mul (hasDerivAt_id' _).cos).mul_const h12)).fun_add (((hasDerivAt_id' _).cos.fun_pow 2).mul_const h22)).const_mul f2)
  rw [hder.deriv]
  simp
  ring

/-- At κ = −p·g/A, the relaxation energy p·g·κ + A·κ²/2 equals −p²g²/(2A), which is quadratic in the number p of electrons removed. -/
theorem relaxation_energy_quadratic_in_removed_electrons (p g A : ℝ) (hp : 0 < p) (hg : 0 < g) (hA : 0 < A) :
    p * g * ((-p) * g / A) + A * ((-p) * g / A) ^ 2 / 2 = (-p ^ 2) * g ^ 2 / (2 * A) := by
  field_simp
  ring

end KohnShamOrbitalsRotationOfOccupied
